import Mathlib

/-!
# Tin coverage and cap loss on a TiO₂-capped mirror under tin vapour and ion sputtering

A TiO₂-capped mirror receives tin vapour and ions. Tin forms a partial first layer of coverage θ. Ions land uniformly, ejecting only tin from covered sites and only cap material from bare sites. Evaporation, etching, redeposition and mixing are neglected.

Per area and time, fs counts sticking tin atoms and js incident ions. Each ion adds on average ss tin atoms. The yield ys counts tin atoms ejected per ion on tin; ms counts TiO₂ units ejected per ion on bare cap. A full layer holds ns tin atoms per area. Time is ts and the initial coverage is th0. All these quantities are taken positive, including ss, as for tin ions.

The tin balance is ns·dθ/dts = fs + ss·js − ys·js·θ. Its steady coverage is ths = (fs + ss·js)/(ys·js); tht is the coverage at time ts. The model applies while coverage stays below 1.
-/

open Real

namespace TinCoverageAndCapLossOn

/-- The coverage tht = ths + (th0 − ths)·exp(−ys·js·ts/ns) satisfies the tin balance: ns times its derivative with respect to time ts equals the tin supply fs + ss·js minus the sputter loss ys·js·tht. -/
theorem exponential_coverage_solves_tin_balance (fs js ss ys ns ts th0 ths tht : ℝ) (hfs : 0 < fs) (hjs : 0 < js) (hss : 0 < ss)
    (hys : 0 < ys) (hns : 0 < ns) (hts : 0 < ts) (hth0 : 0 < th0)
    (eths : ths = (fs + ss * js) / (ys * js))
    (etht : tht = ths + (th0 - ths) * exp ((-ys) * js * ts / ns)) :
    ns * deriv (fun ts ↦ (fs + ss * js) / (ys * js) + (th0 - (fs + ss * js) / (ys * js)) * exp ((-ys) * js * ts / ns)) ts = fs + ss * js - ys * js * tht := by
  subst etht eths
  have hder : HasDerivAt (fun ts ↦ (fs + ss * js) / (ys * js) + (th0 - (fs + ss * js) / (ys * js)) * exp ((-ys) * js * ts / ns)) _ ts :=
    ((((hasDerivAt_id' _).const_mul ((-ys) * js)).div_const ns).exp.const_mul (th0 - (fs + ss * js) / (ys * js))).const_add ((fs + ss * js) / (ys * js))
  rw [hder.deriv]
  field_simp
  ring

/-- At time zero the exponential expression for the coverage equals the initial coverage th0. -/
theorem exponential_coverage_starts_at_initial_coverage (fs js ss ys ns th0 : ℝ) (hfs : 0 < fs) (hjs : 0 < js) (hss : 0 < ss) (hys : 0 < ys)
    (hns : 0 < ns) (hth0 : 0 < th0) :
    (fs + ss * js) / (ys * js) + (th0 - (fs + ss * js) / (ys * js)) * exp ((-ys) * js * 0 / ns) = th0 := by
  norm_num

/-- At the steady coverage, the cap loss rate ms·js·(1 − ths), in TiO₂ units per area and time, equals ms·((1 − ss/ys)·js − fs/ys). -/
theorem steady_cap_loss_rate_in_terms_of_fluxes (fs js ss ys ms ths : ℝ) (hfs : 0 < fs) (hjs : 0 < js) (hss : 0 < ss) (hys : 0 < ys)
    (hms : 0 < ms) (eths : ths = (fs + ss * js) / (ys * js)) :
    ms * js * (1 - ths) = ms * ((1 - ss / ys) * js - fs / ys) := by
  subst eths
  field_simp
  ring

/-- The steady tin sputter rate ys·js·ths and the cap loss rate ms·js·(1 − ths), each divided by its yield, add up to the incident ion flux js. -/
theorem ion_counts_on_tin_and_bare_cap_sum_to_ion_flux (fs js ss ys ms ths : ℝ) (hfs : 0 < fs) (hjs : 0 < js) (hss : 0 < ss) (hys : 0 < ys)
    (hms : 0 < ms) (eths : ths = (fs + ss * js) / (ys * js)) :
    ys * js * ths / ys + ms * js * (1 - ths) / ms = js := by
  subst eths
  field_simp
  ring

/-- If the cap loss rate is wrongly taken as ms·js, as though every ion struck bare cap, then this rate and the steady tin sputter rate, each divided by its yield, add up to (1 + ths) times the incident ion flux. -/
theorem ignoring_tin_shielding_overcounts_ions (fs js ss ys ms ths : ℝ) (hfs : 0 < fs) (hjs : 0 < js) (hss : 0 < ss) (hys : 0 < ys)
    (hms : 0 < ms) (eths : ths = (fs + ss * js) / (ys * js)) :
    ys * js * ths / ys + ms * js / ms = (1 + ths) * js := by
  subst eths
  field_simp
  ring

/-- The rate ms·js, which ignores shielding by tin, exceeds the steady cap loss rate ms·js·(1 − ths) by the yield ratio ms/ys times the total tin supply fs + ss·js. -/
theorem excess_cap_loss_rate_from_ignoring_tin_shielding (fs js ss ys ms ths : ℝ) (hfs : 0 < fs) (hjs : 0 < js) (hss : 0 < ss) (hys : 0 < ys)
    (hms : 0 < ms) (eths : ths = (fs + ss * js) / (ys * js)) :
    ms * js - ms * js * (1 - ths) = ms / ys * (fs + ss * js) := by
  subst eths
  field_simp
  ring

end TinCoverageAndCapLossOn
